import Mathlib

/-!
# Ion drift in the polarisation limit: capture barrier, drift velocity, collision energy and deflection

Ions of charge es and mass m1 move classically in a uniform, constant field of strength Es through a Maxwellian gas of atoms of mass m2; kT is Boltzmann's constant times the gas temperature. Ion and atom, at distance r, attract through the polarisation potential −Cs/r⁴. Their reduced mass is mrs = m1·m2/(m1 + m2), their collision energy Ws and their impact parameter b. Orbits with b below b_L = (4·Cs/Ws)^(1/4) are captured and scatter elastically and isotropically in the centre-of-mass frame, at a speed-independent frequency nus per ion. Counting only captures, the mean ion velocity u at time t obeys m1·du/dt = es·Es − mrs·nus·u. The steady drift speed is ud. Ion and atom velocities are uncorrelated before collisions. For uncaptured orbits, x = b/r, and k between 0 and 1 parametrises β = b/b_L by β² = (1 + k²)/(2k).
-/

open Real

namespace IonDriftInThePolarisationLimit

/-- At the radius r = √(2·Cs/(Ws·b²)), the centrifugal energy Ws·b²/r² and the term Cs/r⁴ have the same derivative with respect to r, so their difference, the effective potential, is stationary there. -/
theorem centrifugal_and_polarisation_slopes_equal_at_barrier_radius (b Ws Cs : ℝ) (hb : 0 < b) (hWs : 0 < Ws) (hCs : 0 < Cs) :
    deriv (fun r ↦ Ws * b ^ 2 / r ^ 2) (√(2 * Cs / (Ws * b ^ 2))) = deriv (fun r ↦ Cs / r ^ 4) (√(2 * Cs / (Ws * b ^ 2))) := by
  have hder1 : HasDerivAt (fun r ↦ Ws * b ^ 2 / r ^ 2) _ (√(2 * Cs / (Ws * b ^ 2))) :=
    (hasDerivAt_const _ (Ws * b ^ 2)).fun_div ((hasDerivAt_id' _).fun_pow 2) (by positivity)
  have hder2 : HasDerivAt (fun r ↦ Cs / r ^ 4) _ (√(2 * Cs / (Ws * b ^ 2))) :=
    (hasDerivAt_const _ Cs).fun_div ((hasDerivAt_id' _).fun_pow 4) (by positivity)
  rw [hder1.deriv, hder2.deriv]
  grind

/-- For t > 0, the mean velocity u(t) = es·Es/(mrs·nus)·(1 − exp(−mrs·nus·t/m1)) satisfies the momentum balance: m1·du/dt equals the electric force es·Es minus the friction force mrs·nus·u, written out as es·Es·(1 − exp(−mrs·nus·t/m1)). -/
theorem drift_from_rest_satisfies_momentum_balance (es m1 mrs nus Es t : ℝ) (hes : 0 < es) (hm1 : 0 < m1) (hmrs : 0 < mrs) (hnus : 0 < nus)
    (hEs : 0 < Es) (ht : 0 < t) :
    m1 * deriv (fun t ↦ es * Es / (mrs * nus) * (1 - exp ((-mrs) * nus * t / m1))) t = es * Es - es * Es * (1 - exp ((-mrs) * nus * t / m1)) := by
  have hder : HasDerivAt (fun t ↦ es * Es / (mrs * nus) * (1 - exp ((-mrs) * nus * t / m1))) _ t :=
    ((((hasDerivAt_id' _).const_mul ((-mrs) * nus)).div_const m1).exp.const_sub 1).const_mul (es * Es / (mrs * nus))
  rw [hder.deriv]
  field_simp
  ring

/-- Take the mean square speeds to be (3·kT + (m1 + m2)·ud²)/m1 for the ions and 3·kT/m2 for the atoms. Half the reduced mass times their sum, which is the mean collision energy, equals 3·kT/2 + m2·ud²/2. -/
theorem mean_collision_energy_eq_thermal_plus_drift_term (m1 m2 kT ud : ℝ) (hm1 : 0 < m1) (hm2 : 0 < m2) (hkT : 0 < kT) (hud : 0 < ud) :
    m1 * m2 / (2 * (m1 + m2)) * ((3 * kT + (m1 + m2) * ud ^ 2) / m1 + 3 * kT / m2) = 3 * kT / 2 + m2 * ud ^ 2 / 2 := by
  field_simp
  ring

/-- With β² = (1 + k²)/(2k), the expression 1 − x² + x⁴/(4β⁴), which stands under the square root in the deflection-angle integral, factorises as (1 − x²/(1 + k²))·(1 − k²x²/(1 + k²)). -/
theorem deflection_radicand_factorises (x k : ℝ) (hx : 0 < x) (hk : 0 < k) :
    (1 - x ^ 2 / (1 + k ^ 2)) * (1 - k ^ 2 * x ^ 2 / (1 + k ^ 2)) = 1 - x ^ 2 + x ^ 4 / (4 * ((1 + k ^ 2) / (2 * k)) ^ 2) := by
  field_simp
  ring

end IonDriftInThePolarisationLimit
